import Mathlib

/-!
# Heat and charge transport of Dirac carriers in a disordered layer

Non-interacting Dirac carriers (two spins, two valleys) in a two-dimensional layer scatter elastically from static, isotropic disorder and obey the linearized Boltzmann equation without a magnetic field. Their charge is −q0, Tt is the temperature and gT the temperature gradient along one direction.

Let Σ(E) = q0²·vf²·τ·D/2, with Dirac velocity vf, relaxation time τ and density of states D. M0, M1 and M2 are the integrals of Σ(E)(E−μ)ⁿ(−∂f₀/∂E) over all energies E for n = 0, 1, 2, where f₀ is the Fermi function and μ the chemical potential. At μ = 0, the Dirac point, y is E/(k_B·Tt).

For short-range disorder in first Born approximation, nn is the number of scatterers per area, uu the strength of each delta potential, En the energy above the Dirac point and hb the reduced Planck constant.
-/

open Real

namespace HeatAndChargeTransportOfDirac

/-- With the electrochemical field −M1·gT/(q0·Tt·M0) of the state without electric current, the heat current equals −κ·gT, where κ = (M2 − M1²/M0)/(q0²·Tt). -/
theorem heat_current_at_zero_electric_current (q0 Tt M0 M2 gT M1 : ℝ) (hq0 : 0 < q0) (hTt : 0 < Tt) (hM0 : 0 < M0) (hM2 : 0 < M2)
    (hgT : 0 < gT) :
    (-(M1 / q0)) * ((-M1) * gT / (q0 * Tt * M0)) - M2 * gT / (q0 ^ 2 * Tt) = (-(M2 - M1 ^ 2 / M0)) * gT / (q0 ^ 2 * Tt) := by
  ring

/-- The thermal weight eʸ/(1 + eʸ)², which is −∂f₀/∂E times k_B·Tt, has the same value at y and at −y. -/
theorem thermal_weight_even_in_energy (y : ℝ) :
    exp (-y) / (1 + exp (-y)) ^ 2 = exp y / (1 + exp y) ^ 2 := by
  simp only [Real.exp_add, Real.exp_sub, Real.exp_neg]
  field_simp
  ring

/-- With the relaxation time 4·hb³·vf²/(nn·uu²·En) and the density of states 2·En/(π·hb²·vf²), Σ equals 4·q0²·hb·vf²/(π·nn·uu²), which does not contain the energy En. -/
theorem sigma_independent_of_energy_for_short_range_disorder (En hb vf nn uu q0 : ℝ) (hEn : 0 < En) (hhb : 0 < hb) (hvf : 0 < vf) (hnn : 0 < nn)
    (huu : 0 < uu) (hq0 : 0 < q0) :
    q0 ^ 2 * vf ^ 2 / 2 * (4 * hb ^ 3 * vf ^ 2 / (nn * uu ^ 2 * En)) * (2 * En / (π * hb ^ 2 * vf ^ 2)) = 4 * q0 ^ 2 * hb * vf ^ 2 / (π * nn * uu ^ 2) := by
  field_simp

end HeatAndChargeTransportOfDirac
